import Mathlib

/-!
# Floor-grown fraction of a filled trench at the seam threshold

A long recess with vertical side walls has width w and depth H, both positive. It is filled by growth from its floor and both walls. Each surface stays flat and advances at a constant rate along its own normal, no further facets appear in the lower corners, and the mask outside receives no growth. Let r be the growth rate of the floor divided by that of one wall. The walls meet and leave a central seam if r < 2H/w, and there is no seam if r ≥ 2H/w. The fraction of the recess's cross-section that is filled from the floor is r·w/(4H) with a seam and 1 − H/(r·w) without one. In the theorems, r has the threshold value 2H/w.
-/

open Real

namespace FloorGrownFractionOfAFilled

/-- At the threshold rate ratio r = 2H/w, the expression r·w/(4H) for the floor-grown fraction with a seam equals 1/2. -/
theorem seam_fraction_formula_at_threshold_eq_half (w H : ℝ) (hw : 0 < w) (hH : 0 < H) :
    2 * H / w * w / (4 * H) = 1 / 2 := by
  field_simp
  ring

/-- At the threshold rate ratio r = 2H/w, the expression 1 − H/(r·w) for the floor-grown fraction without a seam equals 1/2. -/
theorem seamless_fraction_formula_at_threshold_eq_half (w H : ℝ) (hw : 0 < w) (hH : 0 < H) :
    1 - H / (2 * H / w * w) = 1 / 2 := by
  field_simp
  ring

end FloorGrownFractionOfAFilled
